import Mathlib

/-!
# Mixing of phosphorus in laser-melted germanium: sensitivity to melt depth and temperature

A phosphorus dose, initially at the surface, diffuses in a germanium melt at rest, of fixed depth L. The diffusivity Dl is independent of concentration, position and time, and no phosphorus crosses either boundary. At time t after melting, the top-to-bottom concentration difference, relative to the mean, is a sum of decaying modes. The slowest contributes 4·exp(−π²·Dl·t/L²) = 4·exp(−t/τ), with τ = L²/(π²·Dl). The mixing time is the time after which the relative difference stays below a given tolerance; at fixed depth and tolerance it is proportional to 1/Dl.

In the second theorem, x is the absolute temperature of the melt and w = Eₐ/k_B is the activation energy divided by Boltzmann's constant. With the assumed Arrhenius law Dl ∝ exp(−w/x), the mixing time is proportional to exp(w/x). All of L, Dl, t, x and w are positive.
-/

open Real

namespace MixingOfPhosphorusInLaserMelted

/-- At fixed time and diffusivity, the logarithmic derivative of the slowest-mode term 4·exp(−π²·Dl·t/L²) with respect to the melt depth, L·d(ln term)/dL, equals 2π²·Dl·t/L², that is, 2t/τ. -/
theorem slowest_mode_log_sensitivity_to_depth (L Dl t : ℝ) (hL : 0 < L) (hDl : 0 < Dl) (ht : 0 < t) :
    L * deriv (fun L ↦ log (4 * exp ((-π ^ 2) * Dl * t / L ^ 2))) L = 2 * π ^ 2 * Dl * t / L ^ 2 := by
  have hder : HasDerivAt (fun L ↦ log (4 * exp ((-π ^ 2) * Dl * t / L ^ 2))) _ L :=
    (((hasDerivAt_const _ ((-π ^ 2) * Dl * t)).fun_div ((hasDerivAt_id' _).fun_pow 2) (by positivity)).exp.const_mul 4).log (by positivity)
  rw [hder.deriv]
  field_simp
  ring

/-- The logarithmic derivative of the mixing time's Arrhenius factor exp(w/x) with respect to the temperature x, x·d(ln factor)/dx, equals −w/x. -/
theorem arrhenius_factor_log_sensitivity_to_temperature (x w : ℝ) (hx : 0 < x) (hw : 0 < w) :
    x * deriv (fun x ↦ log (exp (w / x))) x = (-w) / x := by
  have hder : HasDerivAt (fun x ↦ log (exp (w / x))) _ x :=
    ((hasDerivAt_const _ w).fun_div (hasDerivAt_id' _) (by positivity)).exp.log (by positivity)
  rw [hder.deriv]
  field_simp
  ring

end MixingOfPhosphorusInLaserMelted
